# Approximation C for the F12 intermediate \(B\) when \(F+K=T+U\) and \(U\) commutes with \(f\)

Let \(F\) be a Fock operator, \(K\) exchange, \(f\) a correlation factor and \(Q=1-P\). If \(F+K=T+U\) and \(U\) commutes with \(f\), then \(B=fQFQf\) equals \(\tfrac12[f,[T,f]]+\tfrac12\left(f^2(F+K)+(F+K)f^2\right)-fKf\) plus terms with \(P\). In this formula \(T\) is written only in the double commutator \([f,[T,f]]\), but it is also contained in \(F\), which stands in the sum \(F+K\) and in the terms with \(P\).

In the application, \(T\) is the kinetic energy and \(U\) collects the nuclear attraction and the Coulomb potential of the electron density. Both potentials act by multiplication, as \(f\) does, which is the physics behind \(Uf=fU\). The sign convention is \(F=T+U-K\), so exchange is subtracted in the Fock operator. For an electron pair, \(F\), \(K\), \(T\) and \(U\) are sums over both electrons. In a common choice, \(P\) projects onto the pair functions with at least one electron in an occupied orbital, together with the products of two virtual orbitals of the basis, and \(Q\) keeps the rest.

The identity underlies a way of evaluating \(B\) in explicitly correlated electronic structure theory, but it is treated here as exact operator algebra, before any resolution of the identity is truncated. Matrices of multiplicative operators in a finite orbital basis need not commute, so the hypothesis has to be examined afresh there.

## Operators as elements of an algebra

Operators are elements of an associative ring `R`. In the definition of `approxC` and from part (b) on, `R` is also a \(\mathbb{Q}\)-algebra, which permits division by 2. Operator domains, adjoints and matrix elements between pair functions are not modelled. \(P\) may be any element unless a part says otherwise.

In Lean 4 with Mathlib:

```lean
import Mathlib

open Matrix

namespace F12ApproximationC

noncomputable section
```

The commutator is \([x,y]=xy-yx\).

```lean
/-- The commutator `[x, y] = x y - y x` of two operators. -/
def comm {R : Type*} [Ring R] (x y : R) : R := x * y - y * x
```

The intermediate \(B\) is `intermediateB f P F`.

```lean
/-- The F12 intermediate `B = f Q F Q f` with `Q = 1 - P`, for a correlation factor `f`
and a Fock operator `F`. -/
def intermediateB {R : Type*} [Ring R] (f P F : R) : R :=
  f * (1 - P) * F * (1 - P) * f
```

Write \(C\) for the approximation C expression, `approxC f P F K T`. It does not take \(U\) as an argument. The symbol `•` is multiplication by a rational number.

```lean
/-- The approximation C expression for the intermediate `B`, built from the double commutator
of `T` with `f`, the symmetrised product of `f²` with `F + K`, the exchange term and the
projector terms. -/
def approxC {R : Type*} [Ring R] [Algebra ℚ R] (f P F K T : R) : R :=
  (1 / 2 : ℚ) • comm f (comm T f) + (1 / 2 : ℚ) • (f ^ 2 * (F + K) + (F + K) * f ^ 2)
    - f * K * f - f * P * F * f - f * F * P * f + f * P * F * P * f
```

## (a) Inserting \(Q=1-P\)

Show that \(B\) splits into one term without \(P\) and three terms with it:
\[
B=fFf-fPFf-fFPf+fPFPf .
\]

Multiply out the middle factors, keeping their order:
\[
(1-P)F(1-P)=F-PF-FP+PFP .
\]
Multiplying by \(f\) on the left and on the right gives the claim. No property of \(P\) was used. In the proof, `noncomm_ring` carries out this expansion without reordering factors.

```lean
/-- Inserting `Q = 1 - P` splits `B` into `f F f` and three projector terms. -/
theorem projector_expansion {R : Type*} [Ring R] (f P F : R) :
    intermediateB f P F
      = f * F * f - f * P * F * f - f * F * P * f + f * P * F * P * f := by
  unfold intermediateB
  noncomm_ring
```

## (b) An operator between two correlation factors

For any operator \(A\), express \(fAf\) through products in which both factors \(f\) stand on the same side of \(A\), and a double commutator:
\[
fAf=\tfrac12\left(f^2A+Af^2\right)+\tfrac12[f,[A,f]] .
\]

Expand the double commutator:
\[
[f,[A,f]]=f(Af-fA)-(Af-fA)f=2fAf-f^2A-Af^2 .
\]
Move the last two terms to the left and divide by 2. The step `key` is this equation before the division, and `module` then handles the factors of one half.

```lean
section Abstract

variable {R : Type*} [Ring R] [Algebra ℚ R] {f P F K T U : R}

/-- An operator `A` between two correlation factors is the symmetrised product of `f²` and `A`
plus half the double commutator `[f, [A, f]]`. -/
theorem sandwich (f A : R) :
    f * A * f = (1 / 2 : ℚ) • (f ^ 2 * A + A * f ^ 2) + (1 / 2 : ℚ) • comm f (comm A f) := by
  have key : (f ^ 2 * A + A * f ^ 2) + comm f (comm A f) = f * A * f + f * A * f := by
    unfold comm
    noncomm_ring
  rw [← smul_add, key]
  module
```

## (c) The error for a general \(U\)

Assume \(F+K=T+U\), with no condition on \(U\). Find the difference between \(B\) and \(C\):
\[
B=C+\tfrac12[f,[U,f]] .
\]

Add exchange to the Fock operator and subtract it again:
\[
fFf=f(F+K)f-fKf .
\]
Part (b) with \(A=F+K\) gives
\[
f(F+K)f=\tfrac12\left(f^2(F+K)+(F+K)f^2\right)+\tfrac12[f,[F+K,f]] .
\]
The double commutator is linear in its inner operator, so
\[
[f,[F+K,f]]=[f,[T,f]]+[f,[U,f]] .
\]
Insert all this into part (a). Every term except \(\tfrac12[f,[U,f]]\) belongs to \(C\). In the proof, `hF` is the addition and subtraction of exchange, and `hd` is the splitting of the double commutator.

```lean
/-- If `F + K = T + U` with any `U`, then `B` is the approximation C expression plus
half the double commutator `[f, [U, f]]`. -/
theorem approximation_C_error (h : F + K = T + U) :
    intermediateB f P F = approxC f P F K T + (1 / 2 : ℚ) • comm f (comm U f) := by
  have hd : comm f (comm (F + K) f) = comm f (comm T f) + comm f (comm U f) := by
    rw [h]
    unfold comm
    noncomm_ring
  -- exchange is added to the Fock operator and subtracted again
  have hF : f * F * f = f * (F + K) * f - f * K * f := by noncomm_ring
  rw [projector_expansion, hF, sandwich f (F + K), hd]
  unfold approxC
  module
```

## (d) A potential that commutes with \(f\)

Now assume also \(Uf=fU\), and derive the approximation C formula:
\[
\begin{aligned}
B={}&\tfrac12[f,[T,f]]+\tfrac12\left(f^2(F+K)+(F+K)f^2\right)\\
&-fKf-fPFf-fFPf+fPFPf .
\end{aligned}
\]

Since \([U,f]=0\), also \([f,[U,f]]=[f,0]=0\), and the error term of part (c) vanishes. What remains is \(C\), written out. The two hypotheses are `h` and `hU`; the steps `hc` and `h0` are the two vanishing commutators.

The symmetrised product still contains \(T\), because \(F+K=T+U\), and the projector terms contain it through \(F=T+U-K\).

```lean
/-- Approximation C: if `F + K = T + U` and `U` commutes with `f`, then `B = f Q F Q f` is expressed
through the double commutator `[f, [T, f]]`, the symmetrised product of `f²` with `F + K`, the
exchange term and the projector terms. -/
theorem approximation_C (h : F + K = T + U) (hU : U * f = f * U) :
    intermediateB f P F
      = (1 / 2 : ℚ) • comm f (comm T f)
        + (1 / 2 : ℚ) • (f ^ 2 * (F + K) + (F + K) * f ^ 2)
        - f * K * f - f * P * F * f - f * F * P * f + f * P * F * P * f := by
  have hc : comm U f = 0 := sub_eq_zero.mpr hU
  have h0 : comm f (comm U f) = 0 := by
    rw [hc]
    simp [comm]
  rw [approximation_C_error h, h0, smul_zero, add_zero]
  rfl
```

## (e) Exactly when the formula holds

Keep \(F+K=T+U\), but drop the commutation of \(U\) with \(f\). Show that
\[
B=C\quad\Longleftrightarrow\quad [f,[U,f]]=0 .
\]

By part (c), \(B=C\) means \(\tfrac12[f,[U,f]]=0\). Multiplying by 2 gives the condition on the right. Conversely, if the double commutator vanishes, so does its half. The two directions of the proof follow the same steps.

A \(2\times2\) example shows the formula failing. Take \(P=K=T=0\) and
\[
f=\begin{pmatrix}0&0\\0&1\end{pmatrix},\qquad
F=U=\begin{pmatrix}0&1\\1&0\end{pmatrix}.
\]
Then \(B=fUf=0\), whereas \(C=\tfrac12(f^2U+Uf^2)=\tfrac12U\neq0\).

Commutation is nevertheless sufficient and not necessary in a general algebra. For \(f=\begin{pmatrix}0&1\\0&0\end{pmatrix}\) and \(U=\begin{pmatrix}1&0\\0&0\end{pmatrix}\) one finds \([U,f]=f\neq0\), but \([f,[U,f]]=0\). This \(f\) is not symmetric, so it does not model a real multiplicative correlation factor. For a real symmetric matrix \(f\) the condition \([f,[U,f]]=0\) does force \(Uf=fU\): in an eigenbasis of \(f\) with eigenvalues \(f_i\), the double commutator has the entries \(-(f_i-f_j)^2U_{ij}\).

```lean
/-- If `F + K = T + U`, the approximation C expression equals `B` exactly when the double
commutator `[f, [U, f]]` vanishes. -/
theorem approximation_C_iff (h : F + K = T + U) :
    intermediateB f P F = approxC f P F K T ↔ comm f (comm U f) = 0 := by
  rw [approximation_C_error h]
  constructor
  · intro he
    have h2 : (1 / 2 : ℚ) • comm f (comm U f) = 0 :=
      add_left_cancel (he.trans (add_zero _).symm)
    calc comm f (comm U f) = (2 : ℚ) • ((1 / 2 : ℚ) • comm f (comm U f)) := by module
      _ = 0 := by rw [h2, smul_zero]
  · intro h0
    rw [h0, smul_zero, add_zero]
```

## (f) A projector that commutes with the Fock operator

In addition to the assumptions of part (d), let \(P^2=P\) and \(FP=PF\). Reduce the three projector terms to one:
\[
B=\tfrac12[f,[T,f]]+\tfrac12\left(f^2(F+K)+(F+K)f^2\right)-fKf-fPFf .
\]

The new commutation condition says that \(F\) does not couple the space selected by \(P\) to the one selected by \(Q\). It is assumed here, not derived from a choice of orbitals. It gives
\[
fFPf=fPFf,\qquad fPFPf=fP^2Ff=fPFf .
\]
The three terms therefore add up to \(-fPFf-fPFf+fPFf=-fPFf\). These two equalities are `h1` and `h2` in the proof.

```lean
/-- If `F + K = T + U`, `U` commutes with `f`, and `P` is idempotent and commutes with `F`,
the three projector terms of approximation C reduce to the single term `- f P F f`. -/
theorem approximation_C_of_commuting_projector (h : F + K = T + U) (hU : U * f = f * U)
    (hP : P * P = P) (hFP : F * P = P * F) :
    intermediateB f P F
      = (1 / 2 : ℚ) • comm f (comm T f)
        + (1 / 2 : ℚ) • (f ^ 2 * (F + K) + (F + K) * f ^ 2)
        - f * K * f - f * P * F * f := by
  have h1 : f * F * P * f = f * P * F * f := by
    rw [mul_assoc f F P, hFP, ← mul_assoc]
  have h2 : f * P * F * P * f = f * P * F * f := by
    rw [mul_assoc (f * P) F P, hFP, ← mul_assoc (f * P) P F, mul_assoc f P P, hP]
  rw [approximation_C h hU, h1, h2, sub_add_cancel]

end Abstract
```

## (g) Two sites on which every assumption holds

Check that the following matrices satisfy all the assumptions of part (f), with a nonzero double commutator and an exchange operator that does not commute with \(f\). Number the sites 0 and 1, and let
\[
f=\begin{pmatrix}0&0\\0&1\end{pmatrix},\quad
T=\begin{pmatrix}2&-1\\-1&2\end{pmatrix},\quad
U=\begin{pmatrix}-1&0\\0&-2\end{pmatrix},
\]
\[
K=\begin{pmatrix}2&1\\1&1\end{pmatrix},\quad
F=\begin{pmatrix}-1&-2\\-2&-1\end{pmatrix},\quad
P=\tfrac12\begin{pmatrix}1&1\\1&1\end{pmatrix}.
\]
The target relations are
\[
\begin{gathered}
F+K=T+U,\quad Uf=fU,\quad P^2=P,\quad FP=PF,\\
[f,[T,f]]\neq0,\quad Kf\neq fK .
\end{gathered}
\]

Both \(F+K\) and \(T+U\) equal \(\begin{pmatrix}1&-1\\-1&0\end{pmatrix}\). The matrices \(U\) and \(f\) are diagonal and so commute. \(P\) projects onto the normalised vector \((1,1)/\sqrt2\), an eigenvector of the symmetric matrix \(F\) with eigenvalue \(-3\), so \(P^2=P\) and \(FP=PF=-3P\). Finally,
\[
[f,[T,f]]=\begin{pmatrix}0&1\\1&0\end{pmatrix},\qquad
Kf-fK=\begin{pmatrix}0&1\\-1&0\end{pmatrix}.
\]

The proof compares entries for the four equalities and uses the \((0,1)\) entry for each inequality. As a numerical illustration, both sides of the formula in part (f) come out as \(\tfrac12f\). The matrices test the algebra and do not describe an electron pair: this \(f\) depends on a single site, whereas a correlation factor depends on the positions of both electrons.

```lean
/-- A two-site model with hopping `T`, site potential `U`, exchange `K` and a projector `P`
satisfies `F + K = T + U`, `U f = f U`, `P² = P` and `F P = P F`, while `[f, [T, f]]` is nonzero and
`K` does not commute with `f`. -/
theorem approximation_C_witness :
    let f : Matrix (Fin 2) (Fin 2) ℚ := !![0, 0; 0, 1]
    let T : Matrix (Fin 2) (Fin 2) ℚ := !![2, -1; -1, 2]
    let U : Matrix (Fin 2) (Fin 2) ℚ := !![-1, 0; 0, -2]
    let K : Matrix (Fin 2) (Fin 2) ℚ := !![2, 1; 1, 1]
    let F : Matrix (Fin 2) (Fin 2) ℚ := !![-1, -2; -2, -1]
    let P : Matrix (Fin 2) (Fin 2) ℚ := !![1 / 2, 1 / 2; 1 / 2, 1 / 2]
    F + K = T + U ∧ U * f = f * U ∧ P * P = P ∧ F * P = P * F ∧
      comm f (comm T f) ≠ 0 ∧ K * f ≠ f * K := by
  intro f T U K F P
  refine ⟨?_, ?_, ?_, ?_, ?_, ?_⟩
  · ext i j
    fin_cases i <;> fin_cases j <;> norm_num [F, K, T, U]
  · ext i j
    fin_cases i <;> fin_cases j <;> norm_num [U, f, Matrix.mul_apply, Fin.sum_univ_succ]
  · ext i j
    fin_cases i <;> fin_cases j <;> norm_num [P, Matrix.mul_apply, Fin.sum_univ_succ]
  · ext i j
    fin_cases i <;> fin_cases j <;> norm_num [F, P, Matrix.mul_apply, Fin.sum_univ_succ]
  · intro h
    have h01 := congrFun (congrFun h 0) 1
    norm_num [comm, f, T, Matrix.mul_apply, Fin.sum_univ_succ] at h01
  · intro h
    have h01 := congrFun (congrFun h 0) 1
    norm_num [K, f, Matrix.mul_apply, Fin.sum_univ_succ] at h01
```

## Multiplication and differentiation in real space

Let \(A\) now be a commutative \(\mathbb{Q}\)-algebra of functions. An element \(g\) becomes the operator `mulOp g`, written \(M_g\), with \(M_gu=gu\). Operators are \(\mathbb{Q}\)-linear maps from \(A\) to itself.

```lean
section RealSpace

variable {A ι : Type*} [CommRing A] [Algebra ℚ A] [Fintype ι]

/-- The operator that multiplies a function by `g`. -/
def mulOp (g : A) : Module.End ℚ A := LinearMap.mulLeft ℚ g
```

The partial derivatives are represented by derivations \(D_i\), linear maps that obey the Leibniz rule. The index \(i\) runs over a finite set `ι`, which has six elements for two electrons in three dimensions. In atomic units the kinetic energy is \(T=-\tfrac12\sum_iD_i^2\).

Smooth functions fit this setting. A correlation factor with a cusp at electron coalescence and a singular Coulomb potential do not belong to the smooth functions on all of space, so their singular points need separate analysis.

```lean
/-- The kinetic energy `-½ ∑ᵢ Dᵢ²` in atomic units, for derivations `Dᵢ` of an algebra
of functions. -/
def kinetic (D : ι → Derivation ℚ A A) : Module.End ℚ A :=
  -(1 / 2 : ℚ) • ∑ i, (D i).toLinearMap ∘ₗ (D i).toLinearMap
```

## (h) The double commutator of the kinetic energy

Show that the double commutator contains no derivative acting on the wave function:
\[
[M_g,[T,M_g]]=M_s,\qquad s=\sum_i(D_ig)^2 .
\]

Apply the left side to a function \(u\):
\[
[M_g,[T,M_g]]u=2g\,T(gu)-g^2\,Tu-T(g^2u).
\]
For one coordinate, the Leibniz rule used twice gives
\[
D_i^2(gv)=(D_i^2g)v+2(D_ig)(D_iv)+g\,D_i^2v .
\]
Using this with \(v=gu\) and with \(v=u\), one obtains
\[
D_i^2(g^2u)=2g\,D_i^2(gu)-g^2D_i^2u+2(D_ig)^2u .
\]
Sum over \(i\) and insert \(T=-\tfrac12\sum_iD_i^2\). All terms cancel except \(\sum_i(D_ig)^2u\).

The summed identity is `key` in the proof, where `Derivation.leibniz` supplies the product rule and `ring` collects the commuting functions. For example, for polynomials in one variable \(x\) with the single derivation \(D=d/dx\) and \(g=x\), the double commutator is the identity operator.

```lean
/-- The double commutator of the kinetic energy with a correlation factor `g` is
multiplication by the squared gradient `∑ᵢ (Dᵢ g)²`. -/
theorem double_commutator_kinetic (D : ι → Derivation ℚ A A) (g : A) :
    comm (mulOp g) (comm (kinetic D) (mulOp g)) = mulOp (∑ i, (D i g) ^ 2) := by
  have hT : ∀ x, kinetic D x = -(1 / 2 : ℚ) • ∑ i, D i (D i x) := by
    intro x
    simp [kinetic, LinearMap.sum_apply]
  refine LinearMap.ext fun u => ?_
  -- the Leibniz rule, applied twice and summed over the coordinates
  have key : ∑ i, D i (D i (g * (g * u)))
      = g * ∑ i, D i (D i (g * u)) + g * ∑ i, D i (D i (g * u))
        - g * (g * ∑ i, D i (D i u))
        + ((∑ i, (D i g) ^ 2) * u + (∑ i, (D i g) ^ 2) * u) := by
    simp only [Finset.mul_sum, Finset.sum_mul, ← Finset.sum_add_distrib,
      ← Finset.sum_sub_distrib]
    refine Finset.sum_congr rfl fun i _ => ?_
    simp only [Derivation.leibniz, smul_eq_mul, map_add]
    ring
  change g * (kinetic D (g * u) - g * kinetic D u)
    - (kinetic D (g * (g * u)) - g * kinetic D (g * u)) = (∑ i, (D i g) ^ 2) * u
  rw [hT, hT, hT, key]
  simp only [mul_sub, mul_smul_comm]
  module
```

## (i) Approximation C with a squared gradient

Let \(F+K=T+M_V\) with a multiplicative potential \(V\). Replace the commutator term of part (d) by an explicit function:
\[
\begin{aligned}
B={}&\tfrac12M_s+\tfrac12\left(M_g^2(F+K)+(F+K)M_g^2\right)\\
&-M_gKM_g-M_gPFM_g-M_gFPM_g+M_gPFPM_g,
\end{aligned}
\]
where \(B=M_g(1-P)F(1-P)M_g\) and \(s\) is the function from part (h).

Functions commute under multiplication, so \(M_VM_gu=Vgu=gVu=M_gM_Vu\). The commutation assumed in part (d) is thus derived here, as `hV`. Part (d) with \(f=M_g\) and \(U=M_V\) gives the formula with \(\tfrac12[M_g,[T,M_g]]\), and part (h) turns this term into \(\tfrac12M_s\). Derivatives remain in the symmetrised product through \(F+K\) and in the projector terms through \(F\). The operators \(P\), \(F\) and \(K\) may be nonlocal, as exchange is.

```lean
/-- Approximation C in real space: if `F + K` is the kinetic energy plus a multiplicative
potential `V`, the commutator term of `B` is multiplication by half the squared gradient
of the correlation factor `g`. -/
theorem approximation_C_real_space (D : ι → Derivation ℚ A A) (g V : A)
    (P F K : Module.End ℚ A) (h : F + K = kinetic D + mulOp V) :
    intermediateB (mulOp g) P F
      = (1 / 2 : ℚ) • mulOp (∑ i, (D i g) ^ 2)
        + (1 / 2 : ℚ) • (mulOp g ^ 2 * (F + K) + (F + K) * mulOp g ^ 2)
        - mulOp g * K * mulOp g - mulOp g * P * F * mulOp g
        - mulOp g * F * P * mulOp g + mulOp g * P * F * P * mulOp g := by
  have hV : mulOp V * mulOp g = mulOp g * mulOp V :=
    LinearMap.ext fun u => mul_left_comm V g u
  rw [approximation_C h hV, double_commutator_kinetic]

end RealSpace

end

end F12ApproximationC
```

```lean
#print axioms F12ApproximationC.approximation_C_iff
#print axioms F12ApproximationC.approximation_C_of_commuting_projector
#print axioms F12ApproximationC.approximation_C_real_space
```

```
'F12ApproximationC.approximation_C_iff' depends on axioms: [propext, Classical.choice, Quot.sound]
'F12ApproximationC.approximation_C_of_commuting_projector' depends on axioms: [propext, Classical.choice, Quot.sound]
'F12ApproximationC.approximation_C_real_space' depends on axioms: [propext, Classical.choice, Quot.sound]
```
